import Mathlib

/-!
# Two chlorine doses for a saturating silicon etch curve

In each etch cycle, a Cl₂ dose of duration t chlorinates a silicon surface that starts bare. The chlorinated fraction θ obeys dθ/dt = k(1 − θ) with rate constant k. The removal step then takes off the thickness E_max·θ, where E_max is the etch per cycle at full coverage.

Two runs with different dose times serve to determine E_max and k. Their scaled doses, k times the dose time, are x for the short dose and y for the long one. The sensitivity matrix has one row per run, holding the derivatives of the etch per cycle with respect to E_max and k, in this order. Dxy is its determinant multiplied by −k/E_max.

X is k times the longest allowed dose time, xst = 1 − X/(exp X − 1) is the scaled short dose chosen for the long dose X, and Dst is exp(−xst)(1 − exp(−X)) − X exp(−X).
-/

open Real

namespace TwoChlorineDosesForASaturating

/-- The chlorinated fraction θ = 1 − exp(−kt) satisfies the rate equation dθ/dt = k(1 − θ). -/
theorem chlorinated_fraction_satisfies_rate_equation (t k : ℝ) (ht : 0 < t) (hk : 0 < k) :
    deriv (fun t ↦ 1 - exp ((-k) * t)) t = k * (1 - (1 - exp ((-k) * t))) := by
  have hder : HasDerivAt (fun t ↦ 1 - exp ((-k) * t)) _ t :=
    ((hasDerivAt_id' _).const_mul (-k)).exp.const_sub 1
  rw [hder.deriv]
  ring

/-- The scaled determinant Dxy is the product of the chlorinated fractions after the two doses and the difference x/(exp x − 1) − y/(exp y − 1). -/
theorem scaled_determinant_factorization (x y Dxy : ℝ) (hx : 0 < x) (hy : 0 < y) (hne : exp x - 1 ≠ 0) (hne1 : exp y - 1 ≠ 0)
    (eDxy : Dxy = x * exp (-x) * (1 - exp (-y)) - y * exp (-y) * (1 - exp (-x))) :
    Dxy = (1 - exp (-x)) * (1 - exp (-y)) * (x / (exp x - 1) - y / (exp y - 1)) := by
  subst eDxy
  simp only [Real.exp_add, Real.exp_sub, Real.exp_neg]
  field_simp

/-- The derivative of the scaled determinant with respect to the scaled long dose y is exp(−y)(1 − exp(−x))(x/(exp x − 1) + y − 1). -/
theorem deriv_scaled_determinant_long_dose (x y : ℝ) (hx : 0 < x) (hy : 0 < y) (hne : exp x - 1 ≠ 0) :
    deriv (fun y ↦ x * exp (-x) * (1 - exp (-y)) - y * exp (-y) * (1 - exp (-x))) y = exp (-y) * (1 - exp (-x)) * (x / (exp x - 1) + y - 1) := by
  have hder : HasDerivAt (fun y ↦ x * exp (-x) * (1 - exp (-y)) - y * exp (-y) * (1 - exp (-x))) _ y :=
    (((hasDerivAt_id' _).fun_neg.exp.const_sub 1).const_mul (x * exp (-x))).fun_sub (((hasDerivAt_id' _).fun_mul (hasDerivAt_id' _).fun_neg.exp).mul_const (1 - exp (-x)))
  rw [hder.deriv]
  simp only [Real.exp_add, Real.exp_sub, Real.exp_neg]
  field_simp
  ring

/-- The derivative of the scaled determinant with respect to the scaled short dose x is exp(−x)(1 − exp(−y))(1 − x − y/(exp y − 1)). -/
theorem deriv_scaled_determinant_short_dose (x y : ℝ) (hx : 0 < x) (hy : 0 < y) (hne : exp y - 1 ≠ 0) :
    deriv (fun x ↦ x * exp (-x) * (1 - exp (-y)) - y * exp (-y) * (1 - exp (-x))) x = exp (-x) * (1 - exp (-y)) * (1 - x - y / (exp y - 1)) := by
  have hder : HasDerivAt (fun x ↦ x * exp (-x) * (1 - exp (-y)) - y * exp (-y) * (1 - exp (-x))) _ x :=
    (((hasDerivAt_id' _).fun_mul (hasDerivAt_id' _).fun_neg.exp).mul_const (1 - exp (-y))).fun_sub (((hasDerivAt_id' _).fun_neg.exp.const_sub 1).const_mul (y * exp (-y)))
  rw [hder.deriv]
  simp only [Real.exp_add, Real.exp_sub, Real.exp_neg]
  field_simp
  ring

/-- For the scaled short dose xst = 1 − X/(exp X − 1) and the scaled long dose X, the scaled determinant equals exp(−xst)(1 − exp(−X)) − X exp(−X). -/
theorem scaled_determinant_at_chosen_short_dose (X xst Dst : ℝ) (hX : 0 < X) (hne : exp X - 1 ≠ 0) (exst : xst = 1 - X / (exp X - 1))
    (eDst : Dst = exp (-xst) * (1 - exp (-X)) - X * exp (-X)) :
    xst * exp (-xst) * (1 - exp (-X)) - X * exp (-X) * (1 - exp (-xst)) = Dst := by
  subst eDst exst
  simp only [Real.exp_add, Real.exp_sub, Real.exp_neg]
  field_simp
  ring

end TwoChlorineDosesForASaturating
